import Mathlib

/-!
# Mixed scaling fields and their conjugate operators at a liquid–vapour critical point

A fluid near its liquid–vapour critical point is treated grand canonically, in reduced units. With w = 1/T and μ the logarithm of the activity, a configuration has weight exp[Vol·(μ·rho − w·u)], where Vol is the box volume, rho the number density and u the potential energy density. Aw = w_c − w and Bm = μ − μ_c measure the distance from criticality. The scaling fields are assumed linear, without a pressure term: the thermal field is tauF = Aw + s·Bm and the ordering field is hF = Bm + r·Aw, with mixing coefficients s and r, s·r ≠ 1. Mop and Eop are the scaling operators conjugate to hF and tauF. Ta and Tb are temperatures, and sp is a trial value of s. In a square-well fluid of unit well depth, Np counts particles and Nb counts pairs inside the well.
-/

open Real

namespace MixedScalingFieldsAndTheirConjugate

/-- In terms of the scaling fields, the inverse-temperature offset w_c − w equals (tauF − s·hF)/(1 − s·r). -/
theorem inverse_temperature_offset_from_scaling_fields (s r Aw Bm hF tauF : ℝ) (hne : 1 - s * r ≠ 0) (ehF : hF = Bm + r * Aw)
    (etauF : tauF = Aw + s * Bm) :
    (tauF - s * hF) / (1 - s * r) = Aw := by
  subst etauF ehF
  field_simp
  ring

/-- In terms of the scaling fields, the log-activity offset μ − μ_c equals (hF − r·tauF)/(1 − s·r). -/
theorem log_activity_offset_from_scaling_fields (s r Aw Bm hF tauF : ℝ) (hne : 1 - s * r ≠ 0) (ehF : hF = Bm + r * Aw)
    (etauF : tauF = Aw + s * Bm) :
    (hF - r * tauF) / (1 - s * r) = Bm := by
  subst etauF ehF
  grind

/-- With Mop = (rho − s·u)/(1 − s·r) and Eop = (u − r·rho)/(1 − s·r), the combination hF·Mop + tauF·Eop equals Bm·rho + Aw·u, the departure per unit volume of the weight's exponent from its critical value. -/
theorem weight_exponent_in_scaling_fields_and_operators (s r rho u Aw Bm Eop Mop hF tauF : ℝ) (hne : 1 - s * r ≠ 0)
    (eEop : Eop = (u - r * rho) / (1 - s * r)) (eMop : Mop = (rho - s * u) / (1 - s * r))
    (ehF : hF = Bm + r * Aw) (etauF : tauF = Aw + s * Bm) :
    hF * Mop + tauF * Eop = Bm * rho + Aw * u := by
  subst etauF ehF eMop eEop
  grind

/-- The number density equals Mop + s·Eop. -/
theorem number_density_from_scaling_operators (s r rho u Eop Mop : ℝ) (hne : 1 - s * r ≠ 0) (eEop : Eop = (u - r * rho) / (1 - s * r))
    (eMop : Mop = (rho - s * u) / (1 - s * r)) :
    Mop + s * Eop = rho := by
  subst eMop eEop
  field_simp
  ring

/-- The potential energy density equals Eop + r·Mop. -/
theorem energy_density_from_scaling_operators (s r rho u Eop Mop : ℝ) (hne : 1 - s * r ≠ 0) (eEop : Eop = (u - r * rho) / (1 - s * r))
    (eMop : Mop = (rho - s * u) / (1 - s * r)) :
    Eop + r * Mop = u := by
  subst eMop eEop
  grind

/-- For Bm = −r·Aw, the line on which the ordering field vanishes, the thermal field equals (1 − s·r)·Aw. -/
theorem thermal_field_on_zero_ordering_field_line (s r Aw : ℝ) :
    Aw + s * ((-r) * Aw) = (1 - s * r) * Aw := by
  ring

/-- For two positive temperatures, the difference of inverse temperatures 1/Ta − 1/Tb equals (Tb − Ta)/(Ta·Tb). -/
theorem inverse_temperature_difference (Ta Tb : ℝ) (hTa : 0 < Ta) (hTb : 0 < Tb) :
    1 / Ta - 1 / Tb = (Tb - Ta) / (Ta * Tb) := by
  field_simp

/-- For the square-well fluid, with rho = Np/Vol and u = −Nb/Vol for positive counts and volume, the operator conjugate to the ordering field equals (Np + s·Nb)/((1 − s·r)·Vol). -/
theorem square_well_ordering_operator_from_counts (s r Np Nb Vol : ℝ) (hNp : 0 < Np) (hNb : 0 < Nb) (hVol : 0 < Vol) (hne : 1 - s * r ≠ 0)
    (hne1 : (1 - s * r) * Vol ≠ 0) :
    (Np / Vol - s * ((-Nb) / Vol)) / (1 - s * r) = (Np + s * Nb) / ((1 - s * r) * Vol) := by
  field_simp
  ring

/-- For the square-well fluid, with rho = Np/Vol and u = −Nb/Vol for positive counts and volume, the operator conjugate to the thermal field equals −(Nb + r·Np)/((1 − s·r)·Vol). -/
theorem square_well_thermal_operator_from_counts (s r Np Nb Vol : ℝ) (hNp : 0 < Np) (hNb : 0 < Nb) (hVol : 0 < Vol) (hne : 1 - s * r ≠ 0)
    (hne1 : (1 - s * r) * Vol ≠ 0) :
    ((-Nb) / Vol - r * (Np / Vol)) / (1 - s * r) = (-(Nb + r * Np)) / ((1 - s * r) * Vol) := by
  field_simp
  ring

/-- For a trial mixing coefficient sp with sp·r ≠ 1, the mixed density rho − sp·u equals (1 − sp·r)·(Mop + c·Eop), where c = (s − sp)/(1 − sp·r). -/
theorem trial_mixed_density_in_scaling_operators (s r sp rho u Eop Mop : ℝ) (hne : 1 - s * r ≠ 0) (hne1 : 1 - sp * r ≠ 0)
    (eEop : Eop = (u - r * rho) / (1 - s * r)) (eMop : Mop = (rho - s * u) / (1 - s * r)) :
    (1 - sp * r) * (Mop + (s - sp) / (1 - sp * r) * Eop) = rho - sp * u := by
  subst eMop eEop
  grind

end MixedScalingFieldsAndTheirConjugate
